import Mathlib

/-!
# Thermophoretic particle flux and gas cooling in a cold-walled pipe

A particle-laden gas flows steadily through a pipe, with a well-mixed core and a thin stagnant film along the colder wall. Heat crosses the film by conduction, particles by thermophoretic drift at speed Ks·(mus/rhos)·gs/th.

In the film, th is the absolute temperature, gs its derivative with respect to distance from the wall, and Ys the number of particles per unit gas mass. Ks is the thermophoretic coefficient. The gas has density rhos, dynamic viscosity mus, thermal conductivity k0 and specific heat at constant pressure c0. Fluxes count positive towards the wall.

Along the pipe, xs is the distance from the inlet, Tx the core temperature there, tc the inlet temperature and tw the constant wall temperature. The cooling length ls = (mass flow × specific heat)/(perimeter × heat-transfer coefficient) is constant. The core's energy balance gives dTx/dxs = −(Tx − tw)/ls.
-/

open Real

namespace ThermophoreticParticleFluxAndGasCooling

/-- The particle flux in the film, number density rhos·Ys times drift speed, equals Ks·Pr·Ys·q/(c0·th), where Pr = mus·c0/k0 is the Prandtl number and q = k0·gs is the conductive heat flux. -/
theorem thermophoretic_flux_in_terms_of_heat_flux (th k0 c0 Ks Ys rhos mus gs : ℝ) (hth : 0 < th) (hk0 : 0 < k0) (hc0 : 0 < c0)
    (hKs : 0 < Ks) (hYs : 0 < Ys) (hrhos : 0 < rhos) (hmus : 0 < mus) (hgs : 0 < gs) :
    rhos * Ys * Ks * (mus / rhos) * gs / th = Ks * (mus * c0 / k0) * Ys * (k0 * gs) / (c0 * th) := by
  field_simp

/-- The core temperature profile Tx = tw + (tc − tw)·exp(−xs/ls) has the derivative −(Tx − tw)/ls with respect to the distance xs along the pipe. -/
theorem exponential_temperature_profile_satisfies_cooling_equation (xs ls tc tw Tx : ℝ) (hxs : 0 < xs) (hls : 0 < ls) (htc : 0 < tc) (htw : 0 < tw)
    (eTx : Tx = tw + (tc - tw) * exp ((-xs) / ls)) :
    deriv (fun xs ↦ tw + (tc - tw) * exp ((-xs) / ls)) xs = (-(Tx - tw)) / ls := by
  subst eTx
  have hder : HasDerivAt (fun xs ↦ tw + (tc - tw) * exp ((-xs) / ls)) _ xs :=
    (((hasDerivAt_id' _).fun_neg.div_const ls).exp.const_mul (tc - tw)).const_add tw
  rw [hder.deriv]
  ring

end ThermophoreticParticleFluxAndGasCooling
